import Mathlib

/-!
# Steady bow of a sawing wire with free spans

A wire under tension T between two fixed rollers saws an ingot that is fed against it. The wire is perfectly flexible, its weight, its inertia and the drag along it are neglected, and slopes are small. The ingot exerts the uniform force per length q on the wire, along the feed, over the cut length L. The cut is centred between the rollers, and a free span of length a joins each of its edges to a roller. The distance between the rollers is L + 2a, called span or S. The bow is the deflection at the middle of the wire from the straight line between the rollers, q L²/(8T) + q L a/(2T). The feed speed is vf, the wire speed vw. The groove recedes into the ingot at the speed kp·vw·q with the cutting coefficient kp, so steady cutting requires q = vf/(kp·vw).
-/

open Real

namespace SteadyBowOfASawingWire

/-- Spreading the same force per length q over the whole distance between the rollers, instead of over the cut alone, overestimates the bow by q a²/(2T). -/
theorem bow_excess_for_load_spread_between_rollers (q T L a bow span : ℝ) (hq : 0 < q) (hT : 0 < T) (hL : 0 < L) (ha : 0 < a)
    (ebow : bow = q * L ^ 2 / (8 * T) + q * L * a / (2 * T)) (espan : span = L + 2 * a) :
    q * span ^ 2 / (8 * T) - bow = q * a ^ 2 / (2 * T) := by
  subst espan ebow
  ring

/-- Concentrating the total load q L at the middle of the wire, instead of spreading it over the cut, overestimates the bow by q L²/(8T). -/
theorem bow_excess_for_load_concentrated_at_middle (q T L a bow span : ℝ) (hq : 0 < q) (hT : 0 < T) (hL : 0 < L) (ha : 0 < a)
    (ebow : bow = q * L ^ 2 / (8 * T) + q * L * a / (2 * T)) (espan : span = L + 2 * a) :
    q * L * span / (4 * T) - bow = q * L ^ 2 / (8 * T) := by
  subst espan ebow
  ring

/-- With the steady cutting load vf/(kp·vw) inserted for q, the bow equals vf/(kp·vw·T) times the geometric factor L²/8 + L a/2. -/
theorem steady_bow_in_terms_of_machine_settings (T L a vf vw kp : ℝ) (hT : 0 < T) (hL : 0 < L) (ha : 0 < a) (hvf : 0 < vf) (hvw : 0 < vw)
    (hkp : 0 < kp) :
    vf / (kp * vw) * L ^ 2 / (8 * T) + vf / (kp * vw) * L * a / (2 * T) = vf / (kp * vw * T) * (L ^ 2 / 8 + L * a / 2) := by
  ring

/-- With the roller distance S, the force per length q and the tension T held fixed, the derivative of the bow q L (2S − L)/(8T) with respect to the cut length L is q (S − L)/(4T). -/
theorem deriv_bow_cut_length_at_fixed_roller_distance (q T L S : ℝ) (hq : 0 < q) (hT : 0 < T) (hL : 0 < L) (hS : 0 < S) :
    deriv (fun L ↦ q * L * (2 * S - L) / (8 * T)) L = q * (S - L) / (4 * T) := by
  have hder : HasDerivAt (fun L ↦ q * L * (2 * S - L) / (8 * T)) _ L :=
    (((hasDerivAt_id' _).const_mul q).fun_mul ((hasDerivAt_id' _).const_sub (2 * S))).div_const (8 * T)
  rw [hder.deriv]
  ring

end SteadyBowOfASawingWire
